import Mathlib

/-!
# Image coefficient of a charge above a dielectric substrate

A substrate with relative dielectric constant ki fills the half-space z < 0, and a medium with relative dielectric constant ke fills z > 0. Both constants are positive. A charge lies in a plane at height d above the surface. At in-plane wavenumber q, its potential in the upper medium is proportional to e^(−q|z−d|) + Rim·e^(−q(z+d)), where the second term is the image term. The dimensionless image coefficient Rim is given as (ke − ki)/(ke + ki).
-/

open Real

namespace ImageCoefficientOfAChargeAbove

/-- The image coefficient satisfies ke(1 − Rim) = ki(1 + Rim), the condition for the potential and the normal displacement to be continuous at the surface. -/
theorem image_coefficient_satisfies_boundary_condition (ki ke Rim : ℝ) (hki : 0 < ki) (hke : 0 < ke) (eRim : Rim = (ke - ki) / (ke + ki)) :
    ke * (1 - Rim) = ki * (1 + Rim) := by
  subst eRim
  field_simp
  ring

/-- The image coefficient divided by the dielectric constant of the upper medium equals 2/(ki + ke) − 1/ke. -/
theorem image_coefficient_div_upper_constant_eq (ki ke Rim : ℝ) (hki : 0 < ki) (hke : 0 < ke) (eRim : Rim = (ke - ki) / (ke + ki)) :
    Rim / ke = 2 / (ki + ke) - 1 / ke := by
  subst eRim
  field_simp
  ring

end ImageCoefficientOfAChargeAbove
